import Mathlib

/-!
# Vacancy Monte Carlo time conversion and box size

A kinetic Monte Carlo simulation of an alloy on a rigid lattice has one vacancy in a periodic box. The vacancy spends the time fraction f in the n pure-matrix sites of the box, so its concentration per such site is f/n. From a pure-matrix site it jumps at the rate w. The simulated time in which each of these sites sees M exchanges on average is trunbox = M·n/(f·w). The equilibrium vacancy concentration per pure-matrix site in the real crystal is q. Equal exchange counts in box and crystal give the physical time tr = trunbox·(f/n)/q. The time tw = trunbox·q/(f/n) comes from the mistaken, inverted concentration ratio. Doubling the box with still one vacancy is taken to replace n by 2n and leave M, f, w and q unchanged.
-/

open Real

namespace VacancyMonteCarloTimeConversionAnd

/-- With the inverted concentration ratio, doubling the box makes the converted time for the same number of exchanges per site four times as long. -/
theorem inverted_ratio_time_quadruples_when_box_doubles (M n f w q trunbox tw : ℝ) (hM : 0 < M) (hn : 0 < n) (hf : 0 < f) (hw : 0 < w)
    (hq : 0 < q) (etrunbox : trunbox = M * n / (f * w)) (etw : tw = trunbox * q / (f / n)) :
    M * (2 * n) / (f * w) * q / (f / (2 * n)) = 4 * tw := by
  subst etw etrunbox
  ring

/-- With the ratio from equal exchange counts, doubling the box leaves the physical time for the same number of exchanges per site unchanged. -/
theorem physical_time_unchanged_when_box_doubles (M n f w q trunbox tr : ℝ) (hM : 0 < M) (hn : 0 < n) (hf : 0 < f) (hw : 0 < w)
    (hq : 0 < q) (etrunbox : trunbox = M * n / (f * w)) (etr : tr = trunbox * (f / n) / q) :
    M * (2 * n) / (f * w) * (f / (2 * n)) / q = tr := by
  subst etr etrunbox
  ring

end VacancyMonteCarloTimeConversionAnd
